import Mathlib

/-!
# Flux overshoot of an effusion cell after shutter opening

When the shutter of an effusion cell opens at constant heater power, the heat it returned is lost, the melt cools and the flux falls. The vapour is a monatomic ideal gas, the melt's volume per atom is negligible, and the enthalpy of vaporisation per atom, h1, is constant. k1 is Boltzmann's constant, T1 the melt temperature and T0 its steady value with the shutter open. Emission depends only on the state of the melt. With fixed condensation coefficient and geometry and instantaneous, collisionless flight, the flux is proportional to the vapour pressure divided by √T1, hence to exp(−h1/(k1·T1))/√T1. With x = (T1 − T0)/T0 the relative temperature excess and b = h1/(k1·T0), the flux divided by its steady open-shutter value is exp(b·x/(1 + x))/√(1 + x). The logarithm of this ratio expands as (b − 1/2)·x − (b − 1/4)·x² + ….
-/

open Real

namespace FluxOvershootOfAnEffusionCell

/-- The vapour pressure ratio exp((h1/k1)·(1/T0 − 1/T1)) satisfies the Clausius–Clapeyron equation: its derivative with respect to T1 is h1/(k1·T1²) times the ratio itself. -/
theorem vapour_pressure_ratio_satisfies_clausius_clapeyron (h1 k1 T1 T0 : ℝ) (hh1 : 0 < h1) (hk1 : 0 < k1) (hT1 : 0 < T1) (hT0 : 0 < T0) :
    deriv (fun T1 ↦ exp (h1 / k1 * (1 / T0 - 1 / T1))) T1 = h1 / (k1 * T1 ^ 2) * exp (h1 / k1 * (1 / T0 - 1 / T1)) := by
  have hder : HasDerivAt (fun T1 ↦ exp (h1 / k1 * (1 / T0 - 1 / T1))) _ T1 :=
    ((((hasDerivAt_const _ 1).fun_div (hasDerivAt_id' _) (by positivity)).const_sub (1 / T0)).const_mul (h1 / k1)).exp
  rw [hder.deriv]
  ring

/-- For the temperature factor of the flux, exp(−h1/(k1·T1))/√T1, the derivative of its logarithm with respect to T1, multiplied by T1, equals h1/(k1·T1) − 1/2. -/
theorem logarithmic_temperature_sensitivity_of_flux (h1 k1 T1 : ℝ) (hh1 : 0 < h1) (hk1 : 0 < k1) (hT1 : 0 < T1) :
    T1 * deriv (fun T1 ↦ log (exp ((-h1) / (k1 * T1)) / √T1)) T1 = h1 / (k1 * T1) - 1 / 2 := by
  have hder : HasDerivAt (fun T1 ↦ log (exp ((-h1) / (k1 * T1)) / √T1)) _ T1 :=
    (((hasDerivAt_const _ (-h1)).fun_div ((hasDerivAt_id' _).const_mul k1) (by positivity)).exp.fun_div ((hasDerivAt_id' _).sqrt (by positivity)) (by positivity)).log (by positivity)
  rw [hder.deriv]
  field_simp
  rw [Real.sq_sqrt (by positivity)]
  ring

/-- The derivative of the flux ratio exp(b·x/(1 + x))/√(1 + x) with respect to the relative temperature excess x is b − 1/2 at x = 0. -/
theorem flux_ratio_slope_at_steady_temperature (b : ℝ) (hb : 0 < b) (hne : √(1 + 0) ≠ 0) :
    deriv (fun x ↦ exp (b * x / (1 + x)) / √(1 + x)) 0 = b - 1 / 2 := by
  have hder : HasDerivAt (fun x ↦ exp (b * x / (1 + x)) / √(1 + x)) _ 0 :=
    (((hasDerivAt_id' _).const_mul b).fun_div ((hasDerivAt_id' _).const_add 1) (by positivity)).exp.fun_div (((hasDerivAt_id' _).const_add 1).sqrt (by positivity)) (by positivity)
  rw [hder.deriv]
  norm_num

/-- The expression (b − 1/2)²/2 − (b − 1/4), which arises as the coefficient of x² in the flux ratio, equals b²/2 − 3b/2 + 3/8. -/
theorem second_order_flux_coefficient_multiplied_out (b : ℝ) (hb : 0 < b) :
    (b - 1 / 2) ^ 2 / 2 - (b - 1 / 4) = b ^ 2 / 2 - 3 * b / 2 + 3 / 8 := by
  ring

end FluxOvershootOfAnEffusionCell
